import Mathlib

/-!
# Potentials of interface dipoles near a silicon channel

Point dipoles lie at random on a plane in an oxide near silicon, with moments along the plane normal. The media are linear, isotropic and free of mobile charge.

For one dipole in a uniform medium of absolute permittivity ep, p is the moment, z the distance of the field point from the dipole plane, r its lateral distance from the dipole, s the height of a charge on the dipole axis, and phi1 the dipole potential.

For two species with opposite moments of magnitudes p1 and p2, N is the areal density of the first. Zero mean potential step fixes the density of the second as N·p1/p2.

For a point charge q in the oxide, t is its distance from the flat interface with the silicon, r the lateral distance from it, and e1 and e2 are the absolute permittivities of oxide and silicon.
-/

open Real

namespace PotentialsOfInterfaceDipolesNearA

/-- The potential of a point dipole is p times the derivative of the potential of a unit charge with respect to the height s of the charge, taken at s = 0. -/
theorem dipole_potential_eq_deriv_charge_potential (p z r ep phi1 : ℝ) (hp : 0 < p) (hz : 0 < z) (hr : 0 < r) (hep : 0 < ep)
    (hne : 4 * π * ep * √(r ^ 2 + (z - 0) ^ 2) ≠ 0)
    (ephi1 : phi1 = p * z / (4 * π * ep * (√(r ^ 2 + z ^ 2)) ^ 3)) :
    deriv (fun s ↦ p / (4 * π * ep * √(r ^ 2 + (z - s) ^ 2))) 0 = phi1 := by
  subst ephi1
  have hder : HasDerivAt (fun s ↦ p / (4 * π * ep * √(r ^ 2 + (z - s) ^ 2))) _ 0 :=
    (hasDerivAt_const _ p).fun_div ((((((hasDerivAt_id' _).const_sub z).fun_pow 2).const_add (r ^ 2)).sqrt (by positivity)).const_mul (4 * π * ep)) (by positivity)
  rw [hder.deriv]
  field_simp
  ring

/-- For two balanced dipole species, the sum of density times squared moment equals N·p1·(p1 + p2). -/
theorem sum_density_mul_sq_moment_of_balanced_species (N p1 p2 : ℝ) (hN : 0 < N) (hp1 : 0 < p1) (hp2 : 0 < p2) :
    N * p1 ^ 2 + N * p1 / p2 * p2 ^ 2 = N * p1 * (p1 + p2) := by
  field_simp

/-- At the interface, the oxide potential of the charge and its image equals the silicon potential, which is that of the charge q in a uniform medium with the mean permittivity (e1 + e2)/2. -/
theorem image_charge_potential_continuous_at_interface (r t q e1 e2 : ℝ) (hr : 0 < r) (ht : 0 < t) (hq : 0 < q) (he1 : 0 < e1) (he2 : 0 < e2)
    (hne : √(r ^ 2 + (t - 2 * t) ^ 2) ≠ 0) :
    q / (4 * π * e1) * (1 / √(r ^ 2 + t ^ 2) + (e1 - e2) / (e1 + e2) / √(r ^ 2 + (t - 2 * t) ^ 2)) = q / (4 * π * ((e1 + e2) / 2) * √(r ^ 2 + t ^ 2)) := by
  field_simp
  ring

end PotentialsOfInterfaceDipolesNearA
